import Mathlib

/-!
# Energy denominators of forced electric-dipole 4f–4f lines to first order

In a lanthanide ion, an odd crystal field allows electric-dipole transitions between an upper 4f level of energy E_a and a lower one of energy E_b by admixing an excited 5d configuration, taken as degenerate at energy E_d. To first order in the field, the rank-λ part of the amplitude carries the factor F_λ = 1/(E_d − E_b) + (−1)^λ/(E_d − E_a). Its contribution to the line strength is weighted by (ΔF_λ/2)², where Δ = E_d − E_f0 and E_f0 is a reference energy within the 4f configuration.

In the theorems, xa = E_a − E_f0 and xb = E_b − E_f0, both assumed positive, and the expansion variable s is 1/Δ. Thus ΔF_λ = 1/(1 − s·xb) + (−1)^λ/(1 − s·xa). Derivatives are taken with respect to s at fixed xa and xb; s = 0 corresponds to a common denominator.
-/

open Real

namespace EnergyDenominatorsOfForcedElectricDipole

/-- For positive xa and xb, the even-rank line-strength factor (ΔF_λ/2)² has derivative xa + xb with respect to s = 1/Δ at s = 0. -/
theorem even_rank_strength_factor_first_order_coefficient (xa xb : ℝ) (hxa : 0 < xa) (hxb : 0 < xb) (hne : 1 - 0 * xa ≠ 0) (hne1 : 1 - 0 * xb ≠ 0) :
    deriv (fun s ↦ (1 / (1 - s * xa) + 1 / (1 - s * xb)) ^ 2 / 4) 0 = xa + xb := by
  have hder : HasDerivAt (fun s ↦ (1 / (1 - s * xa) + 1 / (1 - s * xb)) ^ 2 / 4) _ 0 :=
    ((((hasDerivAt_const _ 1).fun_div (((hasDerivAt_id' _).mul_const xa).const_sub 1) (by positivity)).fun_add ((hasDerivAt_const _ 1).fun_div (((hasDerivAt_id' _).mul_const xb).const_sub 1) (by positivity))).fun_pow 2).div_const 4
  rw [hder.deriv]
  ring

/-- For positive xa and xb, the odd-rank amplitude factor ΔF_λ/2 has derivative −(xa − xb)/2 with respect to s = 1/Δ at s = 0. This is minus half the transition energy E_a − E_b. -/
theorem odd_rank_amplitude_factor_first_order_coefficient (xa xb : ℝ) (hxa : 0 < xa) (hxb : 0 < xb) (hne : 1 - 0 * xb ≠ 0) (hne1 : 1 - 0 * xa ≠ 0) :
    deriv (fun s ↦ (1 / (1 - s * xb) - 1 / (1 - s * xa)) / 2) 0 = (-(xa - xb)) / 2 := by
  have hder : HasDerivAt (fun s ↦ (1 / (1 - s * xb) - 1 / (1 - s * xa)) / 2) _ 0 :=
    (((hasDerivAt_const _ 1).fun_div (((hasDerivAt_id' _).mul_const xb).const_sub 1) (by positivity)).fun_sub ((hasDerivAt_const _ 1).fun_div (((hasDerivAt_id' _).mul_const xa).const_sub 1) (by positivity))).div_const 2
  rw [hder.deriv]
  ring

end EnergyDenominatorsOfForcedElectricDipole
